import Mathlib

/-!
# Trap emission rates and activation energy from photocurrent decays

After a light pulse ends at time t = 0, a trap level holding carriers of density N0 emits them at rate w into one band, without retrapping. The free carriers have lifetime tau and density nfree.

The photocurrent is a steady background plus K·w·exp(−w·t). The two-gate signal S is the current at time t₁ minus that at a later time t₂. With K and t₁ fixed, x = w·t₁ and r = t₂/t₁, the scaled signal is S·t₁/K = x·(exp(−x) − exp(−r·x)). The variable y stands for the emission rate times either gate time.

The emission rates at temperatures Ya and Yb are u and v. The rate is taken as proportional to T²·exp(−E/(k·T)), with temperature T, Boltzmann constant k and activation energy E. Then E = [ln(v/u) − 2·ln(Yb/Ya)]/Ds, where Ds = (1/Ya − 1/Yb)/k.
-/

open Real

namespace TrapEmissionRatesAndActivationEnergy

/-- The free-carrier density tau·w·N0·exp(−w·t)/(1 − w·tau) satisfies the rate equation in which trap emission supplies carriers and they are lost with lifetime tau. -/
theorem free_carrier_density_satisfies_rate_equation (w t tau N0 nfree : ℝ) (hw : 0 < w) (ht : 0 < t) (htau : 0 < tau) (hN0 : 0 < N0)
    (hne : 1 - w * tau ≠ 0) (enfree : nfree = tau * w * N0 * exp ((-w) * t) / (1 - w * tau)) :
    deriv (fun t ↦ tau * w * N0 * exp ((-w) * t) / (1 - w * tau)) t = w * N0 * exp ((-w) * t) - nfree / tau := by
  subst enfree
  have hder : HasDerivAt (fun t ↦ tau * w * N0 * exp ((-w) * t) / (1 - w * tau)) _ t :=
    (((hasDerivAt_id' _).const_mul (-w)).exp.const_mul (tau * w * N0)).div_const (1 - w * tau)
  rw [hder.deriv]
  grind

/-- The derivative of the scaled two-gate signal with respect to x is (1 − x)·exp(−x) − (1 − r·x)·exp(−r·x). -/
theorem deriv_scaled_two_gate_signal (x r : ℝ) (hx : 0 < x) (hr : 0 < r) :
    deriv (fun x ↦ x * (exp (-x) - exp ((-r) * x))) x = (1 - x) * exp (-x) - (1 - r * x) * exp ((-r) * x) := by
  have hder : HasDerivAt (fun x ↦ x * (exp (-x) - exp ((-r) * x))) _ x :=
    (hasDerivAt_id' _).fun_mul ((hasDerivAt_id' _).fun_neg.exp.fun_sub ((hasDerivAt_id' _).const_mul (-r)).exp)
  rw [hder.deriv]
  ring

/-- The derivative of (1 − y)·exp(−y) with respect to y is (y − 2)·exp(−y). -/
theorem deriv_one_sub_mul_exp_neg (y : ℝ) (hy : 0 < y) :
    deriv (fun y ↦ (1 - y) * exp (-y)) y = (y - 2) * exp (-y) := by
  have hder : HasDerivAt (fun y ↦ (1 - y) * exp (-y)) _ y :=
    ((hasDerivAt_id' _).const_sub 1).fun_mul (hasDerivAt_id' _).fun_neg.exp
  rw [hder.deriv]
  ring

end TrapEmissionRatesAndActivationEnergy
